import Mathlib

/-!
# Effective-medium conductivity of a polycrystal of randomly oriented uniaxial grains

A polycrystal of randomly oriented uniaxial grains (basal conductivity sa, axial sc) conducts steadily, without boundary resistance. The effective-medium approximation treats each grain as a sphere of radius b in an isotropic host of conductivity sm, with distant field E₀ = (Ex, 0, Ez), z along the grain axis; r, th, ph are radial distance, polar angle and azimuth. Per unit basal or axial component of E₀, the inner field is fa or fc, and the outer dipole potential is Aa·b³x/r³ or Ac·b³z/r³. Emean and Jmean are the orientation-averaged inner field and current density per unit E₀; Gm is their ratio. Self-consistency requires Gm = sm. For a candidate effective conductivity sg, Pq = P(sg), where P(s) = 2s² − sa·s − sa·sc; kap = sc/sa and dl = sg/sa − 1/2. The uniform-field and uniform-current conductivity estimates are sE and sJ.
-/

open Real

namespace EffectiveMediumConductivityOfAPolycrystal

/-- With field factors 3sm/(σ + 2sm) and dipole coefficients (σ − sm)/(σ + 2sm) for σ = sa and sc, the potential of the uniform inner field equals the outer potential, distant field plus dipole, at r = b. -/
theorem potential_continuous_at_sphere_surface (sa sc sm b Ex Ez th ph : ℝ) (hsa : 0 < sa) (hsc : 0 < sc) (hsm : 0 < sm) (hb : 0 < b)
    (hEx : 0 < Ex) (hEz : 0 < Ez) :
    -(3 * sm / (sa + 2 * sm) * Ex * b * sin th * cos ph + 3 * sm / (sc + 2 * sm) * Ez * b * cos th) = (-(Ex * b * sin th * cos ph + Ez * b * cos th)) + ((sa - sm) / (sa + 2 * sm) * Ex * sin th * cos ph + (sc - sm) / (sc + 2 * sm) * Ez * cos th) * b ^ 3 / b ^ 2 := by
  field_simp
  ring

/-- At r = b the radial current density in the host, −sm times the derivative of the outer potential with respect to r, equals the normal component of the uniform current density inside the grain. -/
theorem normal_current_continuous_at_sphere_surface (sa sc sm b Ex Ez th ph fa fc : ℝ) (hsa : 0 < sa) (hsc : 0 < sc) (hsm : 0 < sm)
    (hb : 0 < b) (hEx : 0 < Ex) (hEz : 0 < Ez) (efa : fa = 3 * sm / (sa + 2 * sm))
    (efc : fc = 3 * sm / (sc + 2 * sm)) :
    (-sm) * deriv (fun r ↦ (-(Ex * r * sin th * cos ph + Ez * r * cos th)) + ((sa - sm) / (sa + 2 * sm) * Ex * sin th * cos ph + (sc - sm) / (sc + 2 * sm) * Ez * cos th) * b ^ 3 / r ^ 2) b = sa * fa * Ex * sin th * cos ph + sc * fc * Ez * cos th := by
  subst efc efa
  have hder : HasDerivAt (fun r ↦ (-(Ex * r * sin th * cos ph + Ez * r * cos th)) + ((sa - sm) / (sa + 2 * sm) * Ex * sin th * cos ph + (sc - sm) / (sc + 2 * sm) * Ez * cos th) * b ^ 3 / r ^ 2) _ b :=
    (((((hasDerivAt_id' _).const_mul Ex).mul_const (sin th)).mul_const (cos ph)).fun_add (((hasDerivAt_id' _).const_mul Ez).mul_const (cos th))).fun_neg.fun_add ((hasDerivAt_const _ (((sa - sm) / (sa + 2 * sm) * Ex * sin th * cos ph + (sc - sm) / (sc + 2 * sm) * Ez * cos th) * b ^ 3)).fun_div ((hasDerivAt_id' _).fun_pow 2) (by positivity))
  rw [hder.deriv]
  field_simp
  ring

/-- Per unit distant field, the mean current density minus sm times the mean field equals 3sm times the difference between the distant field and the mean field. -/
theorem excess_mean_current_eq_three_host_conductivity_mul_field_deficit (sa sc sm fa fc Emean Jmean : ℝ) (hsa : 0 < sa) (hsc : 0 < sc) (hsm : 0 < sm)
    (efa : fa = 3 * sm / (sa + 2 * sm)) (efc : fc = 3 * sm / (sc + 2 * sm))
    (eEmean : Emean = (2 * fa + fc) / 3) (eJmean : Jmean = (2 * sa * fa + sc * fc) / 3) :
    Jmean - sm * Emean = 3 * sm * (1 - Emean) := by
  subst eJmean eEmean efc efa
  field_simp
  ring

/-- Per unit distant field, the distant field minus the mean inner field equals the orientation-averaged dipole coefficient (2Aa + Ac)/3. -/
theorem field_deficit_eq_mean_dipole_coefficient (sa sc sm Aa Ac fa fc Emean : ℝ) (hsa : 0 < sa) (hsc : 0 < sc) (hsm : 0 < sm)
    (eAa : Aa = (sa - sm) / (sa + 2 * sm)) (eAc : Ac = (sc - sm) / (sc + 2 * sm))
    (efa : fa = 3 * sm / (sa + 2 * sm)) (efc : fc = 3 * sm / (sc + 2 * sm))
    (eEmean : Emean = (2 * fa + fc) / 3) :
    1 - Emean = (2 * Aa + Ac) / 3 := by
  subst eEmean efc efa eAc eAa
  field_simp
  ring

/-- The basal term of 2Aa + Ac in a host of conductivity sg, multiplied by both denominators, is 2(sa − sg)(sc + 2sg). It expands to 2sa·sc + 4sa·sg − 2sc·sg − 4sg². -/
theorem basal_dipole_term_expansion (sa sc sg : ℝ) (hsa : 0 < sa) (hsc : 0 < sc) (hsg : 0 < sg) :
    2 * (sa - sg) * (sc + 2 * sg) = 2 * sa * sc + 4 * sa * sg - 2 * sc * sg - 4 * sg ^ 2 := by
  ring

/-- The axial term of 2Aa + Ac in a host of conductivity sg, multiplied by both denominators, is (sc − sg)(sa + 2sg). It expands to sa·sc − sa·sg + 2sc·sg − 2sg². -/
theorem axial_dipole_term_expansion (sa sc sg : ℝ) (hsa : 0 < sa) (hsc : 0 < sc) (hsg : 0 < sg) :
    (sc - sg) * (sa + 2 * sg) = sa * sc - sa * sg + 2 * sc * sg - 2 * sg ^ 2 := by
  ring

/-- The basal and axial dipole terms, with their denominators cleared, add up to −3P(sg). -/
theorem cleared_dipole_sum_eq_neg_three_mul_quadratic (sa sc sg Pq : ℝ) (hsa : 0 < sa) (hsc : 0 < sc) (hsg : 0 < sg)
    (ePq : Pq = 2 * sg ^ 2 - sa * sg - sa * sc) :
    2 * (sa - sg) * (sc + 2 * sg) + (sc - sg) * (sa + 2 * sg) = (-3) * Pq := by
  subst ePq
  ring

/-- For sc = kap·sa and the candidate conductivity sg = sa(1/2 + dl), the value P(sg)/sa² equals dl + 2dl² − kap. -/
theorem quadratic_in_offset_from_half_basal_conductivity (sa kap dl : ℝ) (hsa : 0 < sa) (hkap : 0 < kap) (hdl : 0 < dl) :
    (2 * (sa * (1 / 2 + dl)) ^ 2 - sa * (sa * (1 / 2 + dl)) - sa * (kap * sa)) / sa ^ 2 = dl + 2 * dl ^ 2 - kap := by
  field_simp
  ring

/-- The uniform-current estimate sJ = 3sa·sc/(sa + 2sc) is the reciprocal of the mean of the principal resistivities 1/sa, 1/sa and 1/sc. -/
theorem uniform_current_estimate_eq_inverse_mean_resistivity (sa sc sJ : ℝ) (hsa : 0 < sa) (hsc : 0 < sc) (esJ : sJ = 3 * sa * sc / (sa + 2 * sc)) :
    sJ = 3 / (2 / sa + 1 / sc) := by
  subst esJ
  field_simp
  ring

/-- For any positive host conductivity sm, the ratio of mean current density to mean field in the grains is (3sa·sc + 2sm(2sa + sc))/(sa + 2sc + 6sm). -/
theorem mean_current_to_mean_field_ratio_in_any_host (sa sc sm fa fc Emean Gm Jmean : ℝ) (hsa : 0 < sa) (hsc : 0 < sc) (hsm : 0 < sm)
    (efa : fa = 3 * sm / (sa + 2 * sm)) (efc : fc = 3 * sm / (sc + 2 * sm))
    (eEmean : Emean = (2 * fa + fc) / 3)
    (eGm : Gm = (3 * sa * sc + 2 * sm * (2 * sa + sc)) / (sa + 2 * sc + 6 * sm))
    (eJmean : Jmean = (2 * sa * fa + sc * fc) / 3) :
    Jmean / Emean = Gm := by
  subst eJmean eGm eEmean efc efa
  field_simp
  ring

/-- At the uniform-field estimate sE = (2sa + sc)/3, the self-consistency polynomial P takes the value 2(sa − sc)²/9. -/
theorem quadratic_at_uniform_field_estimate (sa sc sE : ℝ) (hsa : 0 < sa) (hsc : 0 < sc) (esE : sE = (2 * sa + sc) / 3) :
    2 * sE ^ 2 - sa * sE - sa * sc = 2 * (sa - sc) ^ 2 / 9 := by
  subst esE
  ring

/-- At the uniform-current estimate sJ = 3sa·sc/(sa + 2sc), the self-consistency polynomial P takes the value −4sa·sc(sa − sc)²/(sa + 2sc)². -/
theorem quadratic_at_uniform_current_estimate (sa sc sJ : ℝ) (hsa : 0 < sa) (hsc : 0 < sc) (esJ : sJ = 3 * sa * sc / (sa + 2 * sc)) :
    2 * sJ ^ 2 - sa * sJ - sa * sc = (-4) * sa * sc * (sa - sc) ^ 2 / (sa + 2 * sc) ^ 2 := by
  subst esJ
  field_simp
  ring

end EffectiveMediumConductivityOfAPolycrystal
